import Mathlib

/-!
# Grain permittivities of tetragonal HfO₂ from a self-consistent sphere model

Polycrystalline tetragonal HfO₂ is modelled as linear, randomly oriented grains with positive relative permittivities a along the optic axis and b across it. Each grain is a sphere of radius rho in an isotropic medium with the polycrystal's effective relative permittivity k. For a unit applied field along the optic axis, the potential is −Er·cosθ inside and (−r + m/r²)·cosθ outside. Here r is the distance from the centre, θ the angle from the field, E = 3k/(a+2k) the interior field and m = (1−E)·rho³. Self-consistency requires the mean interior field (weights 1/3 for a, 2/3 for b) to equal the applied field. This gives P(k) = 2k²−bk−ab = 0, so measured k and b yield the inferred a = k(2k−b)/b. A film-thickness calibration error multiplies k and b by a common factor lam.
-/

open Real

namespace GrainPermittivitiesOfTetragonalHfoFrom

/-- At r = rho the exterior potential equals the interior potential −rho·3k/(a + 2k), with the common factor cos θ omitted. -/
theorem potential_continuous_at_grain_surface (a k rho : ℝ) (ha : 0 < a) (hk : 0 < k) (hrho : 0 < rho) :
    (-rho) + (1 - 3 * k / (a + 2 * k)) * rho ^ 3 / rho ^ 2 = (-rho) * 3 * k / (a + 2 * k) := by
  field_simp
  ring

/-- At r = rho, k times the exterior radial field equals a times the interior field 3k/(a + 2k). This is continuity of the normal displacement, with the common factor ε₀ cos θ omitted. -/
theorem normal_displacement_continuous_at_grain_surface (a k rho : ℝ) (ha : 0 < a) (hk : 0 < k) (hrho : 0 < rho) :
    (-k) * deriv (fun r ↦ (-r) + (1 - 3 * k / (a + 2 * k)) * rho ^ 3 / r ^ 2) rho = a * 3 * k / (a + 2 * k) := by
  have hder : HasDerivAt (fun r ↦ (-r) + (1 - 3 * k / (a + 2 * k)) * rho ^ 3 / r ^ 2) _ rho :=
    (hasDerivAt_id' _).fun_neg.fun_add ((hasDerivAt_const _ ((1 - 3 * k / (a + 2 * k)) * rho ^ 3)).fun_div ((hasDerivAt_id' _).fun_pow 2) (by positivity))
  rw [hder.deriv]
  field_simp
  ring

/-- The interior field E = 3k/(a + 2k) satisfies aE = 3k − 2kE, the relation left when m is eliminated from the two boundary conditions. -/
theorem interior_field_satisfies_matching_equation (a k : ℝ) (ha : 0 < a) (hk : 0 < k) :
    a * 3 * k / (a + 2 * k) = 3 * k - 2 * k * 3 * k / (a + 2 * k) := by
  field_simp
  ring

/-- The mean interior field k/(a + 2k) + 2k/(b + 2k) minus the unit applied field equals P(k)/((a + 2k)(b + 2k)). -/
theorem self_consistency_residual_eq_polynomial_quotient (a b k : ℝ) (ha : 0 < a) (hb : 0 < b) (hk : 0 < k) :
    k / (a + 2 * k) + 2 * k / (b + 2 * k) - 1 = (2 * k ^ 2 - b * k - a * b) / ((a + 2 * k) * (b + 2 * k)) := by
  field_simp
  ring

/-- At the arithmetic mean (a + 2b)/3 of the principal permittivities, the polynomial P takes the value 2(a − b)²/9. -/
theorem self_consistency_polynomial_at_arithmetic_mean (a b : ℝ) (ha : 0 < a) (hb : 0 < b) :
    2 * ((a + 2 * b) / 3) ^ 2 - b * ((a + 2 * b) / 3) - a * b = 2 * (a - b) ^ 2 / 9 := by
  ring

/-- At the harmonic mean 3/(1/a + 2/b) of the principal permittivities, the polynomial P takes the value −4ab(a − b)²/(2a + b)². -/
theorem self_consistency_polynomial_at_harmonic_mean (a b : ℝ) (ha : 0 < a) (hb : 0 < b) :
    2 * (3 / (1 / a + 2 / b)) ^ 2 - b * (3 / (1 / a + 2 / b)) - a * b = (-4) * a * b * (a - b) ^ 2 / (2 * a + b) ^ 2 := by
  field_simp
  ring

/-- At fixed b and for 2k ≠ b, the logarithmic sensitivity (k/a)·∂a/∂k of the inferred a = k(2k − b)/b equals S = (4k − b)/(2k − b). -/
theorem log_sensitivity_of_inferred_a_to_k (b k : ℝ) (hb : 0 < b) (hk : 0 < k) (hne : k * (2 * k - b) / b ≠ 0)
    (hne1 : 2 * k - b ≠ 0) :
    k * deriv (fun k ↦ k * (2 * k - b) / b) k / (k * (2 * k - b) / b) = (4 * k - b) / (2 * k - b) := by
  have hder : HasDerivAt (fun k ↦ k * (2 * k - b) / b) _ k :=
    ((hasDerivAt_id' _).fun_mul (((hasDerivAt_id' _).const_mul 2).sub_const b)).div_const b
  rw [hder.deriv]
  field_simp
  ring

/-- For 2k ≠ b, the sensitivity S = (4k − b)/(2k − b) equals 2 + b/(2k − b). -/
theorem sensitivity_eq_two_add_quotient (b k : ℝ) (hb : 0 < b) (hk : 0 < k) (hne : 2 * k - b ≠ 0) :
    (4 * k - b) / (2 * k - b) = 2 + b / (2 * k - b) := by
  grind

/-- Multiplying k and b by the same positive factor lam multiplies the inferred a = k(2k − b)/b by lam. -/
theorem inferred_a_scales_with_common_calibration_factor (b k lam : ℝ) (hb : 0 < b) (hk : 0 < k) (hlam : 0 < lam) :
    lam * k * (2 * lam * k - lam * b) / (lam * b) = lam * k * (2 * k - b) / b := by
  field_simp

/-- At fixed k and for 2k ≠ b, the inferred ratio a/b = k(2k − b)/b² has logarithmic sensitivity −S = −(4k − b)/(2k − b) with respect to b. -/
theorem log_sensitivity_of_inferred_ratio_to_b (b k : ℝ) (hb : 0 < b) (hk : 0 < k) (hne : k * (2 * k - b) / b ^ 2 ≠ 0)
    (hne1 : 2 * k - b ≠ 0) :
    b * deriv (fun b ↦ k * (2 * k - b) / b ^ 2) b / (k * (2 * k - b) / b ^ 2) = (-(4 * k - b)) / (2 * k - b) := by
  have hder : HasDerivAt (fun b ↦ k * (2 * k - b) / b ^ 2) _ b :=
    (((hasDerivAt_id' _).const_sub (2 * k)).const_mul k).fun_div ((hasDerivAt_id' _).fun_pow 2) (by positivity)
  rw [hder.deriv]
  field_simp
  ring

end GrainPermittivitiesOfTetragonalHfoFrom
